import Mathlib

/-!
# Two identities for the effective masses of a thin semiconductor film

Electrons in a film occupy uncoupled parabolic valleys and obey the effective-mass equation, with envelopes vanishing at both faces. A tilted valley has a cross term linking normal and in-plane motion. For a flat potential, the lowest subband's second-order shift from this term is proportional to the sum of (2j)²/((2j)² − 1)³ over j = 1, 2, …, where 2j is the even subband index. Aj = 1/(2j − 1) and Bj = 1/(2j + 1).

For a (111) film of a cubic crystal with six equally occupied Δ valleys, such as silicon-rich SiGe, mlo and mtr are the longitudinal and transverse valley masses, and bt = 1/mtr − 1/mlo. The confinement mass is mzs, and mcs is the in-plane conduction mass for one constant relaxation time. Their expressions in mlo and mtr are taken as hypotheses.
-/

open Real

namespace TwoIdentitiesForTheEffectiveMasses

/-- For real j > 0 with nonzero denominators, the summand (2j)²/((2j)² − 1)³ of the second-order subband shift has the partial fractions (Aj³ − Bj³)/8 + (Aj² + Bj²)/16 − (Aj − Bj)/16. -/
theorem second_order_shift_summand_partial_fractions (j Aj Bj : ℝ) (hj : 0 < j) (hne : 2 * j - 1 ≠ 0) (hne1 : ((2 * j) ^ 2 - 1) ^ 3 ≠ 0)
    (eAj : Aj = 1 / (2 * j - 1)) (eBj : Bj = 1 / (2 * j + 1)) :
    (2 * j) ^ 2 / ((2 * j) ^ 2 - 1) ^ 3 = (Aj ^ 3 - Bj ^ 3) / 8 + (Aj ^ 2 + Bj ^ 2) / 16 - (Aj - Bj) / 16 := by
  subst eBj eAj
  grind

/-- For positive valley masses, the conduction mass mcs = mtr(2·mlo + mtr)/(mlo + 2·mtr) and the confinement mass mzs = 3·mlo·mtr/(2·mlo + mtr) of the (111) film satisfy 1/mcs = 1/mzs − bt²·mzs/9. -/
theorem inverse_conduction_mass_from_confinement_mass_111 (mlo mtr bt mcs mzs : ℝ) (hmlo : 0 < mlo) (hmtr : 0 < mtr) (ebt : bt = 1 / mtr - 1 / mlo)
    (emcs : mcs = mtr * (2 * mlo + mtr) / (mlo + 2 * mtr))
    (emzs : mzs = 3 * mlo * mtr / (2 * mlo + mtr)) :
    1 / mcs = 1 / mzs - bt ^ 2 * mzs / 9 := by
  subst emzs emcs ebt
  field_simp
  ring

end TwoIdentitiesForTheEffectiveMasses
